import Mathlib

/-!
# Two holes on one bond: the split-off level and the band edge

An Auger decay leaves two holes of opposite spin in one bond orbital, with the nuclei fixed. The holes hop independently and repel each other only when both occupy this orbital. Us > 0 is this repulsion energy. The noninteracting two-hole density of states, projected on the initial state, is taken to be semi-elliptic between −Ws and Ws. Thus Ws > 0 is the half-width of the two-hole band, twice the one-hole half-width, and energies are measured from the band centre.

Solving the pole condition of the pair's Green function gives the candidate energy E* = Us + Ws²/(4·Us). It is the energy of a localised two-hole level above the band only when Us > Ws/2; for Us < Ws/2 it is a false root. The theorems take this expression as given and prove two algebraic identities for it.
-/

open Real

namespace TwoHolesOnOneBondThe

/-- For positive repulsion Us and two-hole half-width Ws, the candidate energy E* = Us + Ws²/(4·Us) minus the upper band edge Ws equals (2·Us − Ws)²/(4·Us). -/
theorem candidate_energy_distance_from_band_edge (Us Ws : ℝ) (hUs : 0 < Us) (hWs : 0 < Ws) :
    Us + Ws ^ 2 / (4 * Us) - Ws = (2 * Us - Ws) ^ 2 / (4 * Us) := by
  field_simp
  ring

/-- For positive Us and Ws, the square of the candidate energy E* = Us + Ws²/(4·Us) minus the square of the two-hole half-width Ws equals (Us − Ws²/(4·Us))². -/
theorem candidate_energy_sq_sub_half_width_sq_is_square (Us Ws : ℝ) (hUs : 0 < Us) (hWs : 0 < Ws) :
    (Us + Ws ^ 2 / (4 * Us)) ^ 2 - Ws ^ 2 = (Us - Ws ^ 2 / (4 * Us)) ^ 2 := by
  field_simp
  ring

end TwoHolesOnOneBondThe
